# In the symmetric two-electron Hubbard dimer with nonzero hopping, the ground-state probability that both electrons share a site exceeds one half exactly when $U<0$

The dimer is represented here by a $2\times2$ matrix acting on two complex amplitudes, not by fermion operators on two sites. The amplitude $\psi_0$ belongs to the even doubly occupied singlet, with the pair shared equally between the sites, and $\psi_1$ to the singlet with one electron on each site:

$$H=\begin{pmatrix}U&-2t\\-2t&0\end{pmatrix},\qquad t>0.$$

The hopping amplitude is $t$. Taking it positive loses no generality for nonzero real hopping: replacing $\psi_1$ by $-\psi_1$ reverses its sign and leaves the weights unchanged. The parameter $U$ is the net energy of putting both electrons on one site. It is negative when, for example, relaxation of the surroundings outweighs the Coulomb repulsion. Both are given constants. The two sites are equivalent, and their common orbital energy is set to zero. The weight $|\psi_0|^2$ is the probability of finding both electrons on the same site, summed over the two sites; each site carries half of it.

## Energy and weights by hand

Let $c=\sqrt{U^2+16t^2}$. The lowest energy is $E=(U-c)/2$, and its normalized eigenvectors have double-occupancy weight $|\psi_0|^2=(1-U/c)/2$.

Since $t>0$, we have $c>|U|$, so $k=(U+c)/2$ is positive. Moreover $E+k=U$ and $kE=(U^2-c^2)/4=-4t^2$. A normalized state has mean energy

$$M=U|\psi_0|^2-4t\,\mathrm{Re}(\psi_0^*\psi_1).$$

Subtracting $E=E(|\psi_0|^2+|\psi_1|^2)$ and multiplying by $k$ gives

$$k(M-E)=k^2|\psi_0|^2-4tk\,\mathrm{Re}(\psi_0^*\psi_1)+4t^2|\psi_1|^2=|k\psi_0-2t\psi_1|^2\ge0.$$

Hence $M\ge E$. The normalized vector $(2t,k)/\sqrt{4t^2+k^2}$ attains the bound: up to the common factor, the rows of $H\psi=E\psi$ read $2t(U-k)=2tE$ and $-4t^2=Ek$.

For any normalized eigenvector at $E$, the second row is $-2t\psi_0=E\psi_1$, so $4t^2|\psi_0|^2=E^2|\psi_1|^2$. Write $w=|\psi_0|^2$ and multiply by 4:

$$(c-U)(c+U)\,w=(c-U)^2(1-w).$$

Cancelling $c-U>0$ leaves $2cw=c-U$, which is the stated weight. It exceeds $1/2$ exactly when $U<0$.

## The matrix and its states in Lean

```lean
import Mathlib

open Matrix

namespace AttractiveHubbardDimer

noncomputable section

/-- The Hamiltonian of the two-electron Hubbard dimer on its even singlets, in the basis (even
doubly occupied singlet, singly occupied singlet). -/
def singletH (U t : ℝ) : Matrix (Fin 2) (Fin 2) ℂ :=
  !![(U : ℂ), -(2 * (t : ℂ)); -(2 * (t : ℂ)), 0]
```

The row and column indices 0 and 1 match those of $\psi_0$ and $\psi_1$. The next two definitions are $c$ and $E$.

```lean
/-- The square root `√(U² + 16 t²)` that enters the even-singlet energies. -/
def splitting (U t : ℝ) : ℝ := Real.sqrt (U ^ 2 + 16 * t ^ 2)

/-- The energy `(U - √(U² + 16 t²)) / 2`. -/
def groundEnergy (U t : ℝ) : ℝ := (U - splitting U t) / 2
```

`Complex.normSq` is the squared modulus, so normalization says that the two weights sum to one.

```lean
/-- The weights of the two basis states add up to one. -/
def IsNormalized (ψ : Fin 2 → ℂ) : Prop :=
  Complex.normSq (ψ 0) + Complex.normSq (ψ 1) = 1
```

For a normalized state the mean energy is $\psi^\dagger H\psi$. Taking the real part makes it a real number and loses nothing, because $H$ is Hermitian.

```lean
/-- The real part of `ψ†Hψ`, with `H` the even-singlet Hamiltonian; for normalized `ψ` this is the
mean energy. -/
def meanEnergy (U t : ℝ) (ψ : Fin 2 → ℂ) : ℝ :=
  (star ψ ⬝ᵥ (singletH U t *ᵥ ψ)).re
```

An eigenstate is normalized by definition, which excludes the zero vector.

```lean
/-- `ψ` is a normalized eigenvector of the even-singlet Hamiltonian with energy `E`. -/
def IsEigenstate (U t E : ℝ) (ψ : Fin 2 → ℂ) : Prop :=
  IsNormalized ψ ∧ singletH U t *ᵥ ψ = (E : ℂ) • ψ
```

## The variational bound and its attainment

The first two lemmas supply $c^2=U^2+16t^2$ and $|U|<c$; the third writes out $H\psi$.

```lean
lemma splitting_sq (U t : ℝ) : splitting U t ^ 2 = U ^ 2 + 16 * t ^ 2 :=
  Real.sq_sqrt (by positivity)

lemma abs_lt_splitting (U : ℝ) {t : ℝ} (ht : 0 < t) : |U| < splitting U t := by
  have h : U ^ 2 < splitting U t ^ 2 := by
    rw [splitting_sq]
    have : 0 < t ^ 2 := by positivity
    linarith
  exact abs_lt_of_sq_lt_sq h (Real.sqrt_nonneg _)

lemma singletH_mulVec (U t : ℝ) (ψ : Fin 2 → ℂ) :
    singletH U t *ᵥ ψ = ![(U : ℂ) * ψ 0 - 2 * (t : ℂ) * ψ 1, -(2 * (t : ℂ) * ψ 0)] := by
  ext i
  fin_cases i
  all_goals simp [singletH, Matrix.mulVec, dotProduct, Fin.sum_univ_two]
  all_goals ring
```

The relation between the weights holds at any eigenvalue. The proof splits the second row into real and imaginary parts, and `linear_combination` turns each equality into an equality of squares.

```lean
/-- In an eigenstate of energy `E` the weights of the doubly and singly occupied
configurations are related by `4 t² |ψ₀|² = E² |ψ₁|²`. -/
theorem weight_balance {U t E : ℝ} {ψ : Fin 2 → ℂ} (h : IsEigenstate U t E ψ) :
    4 * t ^ 2 * Complex.normSq (ψ 0) = E ^ 2 * Complex.normSq (ψ 1) := by
  have hc : -(2 * (t : ℂ) * ψ 0) = (E : ℂ) * ψ 1 := by
    have h1 := congrFun h.2 1
    rw [singletH_mulVec] at h1
    simpa using h1
  have hr : -(2 * t * (ψ 0).re) = E * (ψ 1).re := by
    simpa using congrArg Complex.re hc
  have hi : -(2 * t * (ψ 0).im) = E * (ψ 1).im := by
    simpa using congrArg Complex.im hc
  rw [Complex.normSq_apply, Complex.normSq_apply]
  linear_combination (-(2 * t * (ψ 0).re) + E * (ψ 1).re) * hr
    + (-(2 * t * (ψ 0).im) + E * (ψ 1).im) * hi
```

In the bound, `hE` is the formula for $M$ and `key` is the sum-of-squares identity, written in real and imaginary parts. Positivity of $k$ then gives the sign of $M-E$.

```lean
/-- No normalized even-singlet state has mean energy below `(U - √(U² + 16 t²)) / 2`. -/
theorem groundEnergy_le_meanEnergy (U : ℝ) {t : ℝ} (ht : 0 < t) {ψ : Fin 2 → ℂ}
    (hψ : IsNormalized ψ) : groundEnergy U t ≤ meanEnergy U t ψ := by
  have hE : meanEnergy U t ψ = U * ((ψ 0).re ^ 2 + (ψ 0).im ^ 2)
      - 4 * t * ((ψ 0).re * (ψ 1).re + (ψ 0).im * (ψ 1).im) := by
    unfold meanEnergy
    rw [singletH_mulVec]
    simp [dotProduct, Fin.sum_univ_two]
    ring
  have hn : Complex.normSq (ψ 0) + Complex.normSq (ψ 1) = 1 := hψ
  rw [Complex.normSq_apply, Complex.normSq_apply] at hn
  have hs := splitting_sq U t
  have hk : 0 < (U + splitting U t) / 2 := by
    have := (abs_lt.1 (abs_lt_splitting U ht)).1
    linarith
  -- the excess energy, times a positive number, is a sum of squares
  have key : (U + splitting U t) / 2 * (meanEnergy U t ψ - groundEnergy U t)
      = ((U + splitting U t) / 2 * (ψ 0).re - 2 * t * (ψ 1).re) ^ 2
        + ((U + splitting U t) / 2 * (ψ 0).im - 2 * t * (ψ 1).im) ^ 2 := by
    rw [hE, groundEnergy]
    linear_combination (U + splitting U t) / 2 * ((U - splitting U t) / 2) * hn
      + ((ψ 1).re ^ 2 + (ψ 1).im ^ 2) / 4 * hs
  have hpos : 0 ≤ (U + splitting U t) / 2 * (meanEnergy U t ψ - groundEnergy U t) := by
    rw [key]
    positivity
  exact sub_nonneg.1 ((mul_nonneg_iff_of_pos_left hk).1 hpos)
```

For attainment, `n` is the norm of $(2t,k)$, and `a` and `b` are the normalized amplitudes. Their three properties are normalization and the two rows of the eigenvalue equation.

```lean
/-- The energy `(U - √(U² + 16 t²)) / 2` belongs to a normalized eigenvector. -/
theorem exists_groundState (U : ℝ) {t : ℝ} (ht : 0 < t) :
    ∃ ψ, IsEigenstate U t (groundEnergy U t) ψ := by
  have hs := splitting_sq U t
  obtain ⟨n, hn, hn2⟩ : ∃ n : ℝ, 0 < n ∧
      n ^ 2 = (2 * t) ^ 2 + ((U + splitting U t) / 2) ^ 2 :=
    ⟨Real.sqrt ((2 * t) ^ 2 + ((U + splitting U t) / 2) ^ 2),
      Real.sqrt_pos.2 (by positivity), Real.sq_sqrt (by positivity)⟩
  -- real amplitudes proportional to (2t, (U + c)/2)
  obtain ⟨a, b, hab, h0, h1⟩ : ∃ a b : ℝ, a * a + b * b = 1 ∧
      U * a - 2 * t * b = groundEnergy U t * a ∧
      -(2 * t * a) = groundEnergy U t * b := by
    refine ⟨2 * t / n, (U + splitting U t) / 2 / n, ?_, ?_, ?_⟩
    · calc 2 * t / n * (2 * t / n)
            + (U + splitting U t) / 2 / n * ((U + splitting U t) / 2 / n)
          = ((2 * t) ^ 2 + ((U + splitting U t) / 2) ^ 2) / n ^ 2 := by ring
        _ = 1 := by
          rw [← hn2]
          exact div_self (by positivity)
    · rw [groundEnergy]
      ring
    · rw [groundEnergy]
      linear_combination (1 / (4 * n)) * hs
  refine ⟨![(a : ℂ), (b : ℂ)], ?_, ?_⟩
  · show Complex.normSq (a : ℂ) + Complex.normSq (b : ℂ) = 1
    rw [Complex.normSq_ofReal, Complex.normSq_ofReal]
    exact hab
  · rw [singletH_mulVec]
    ext i
    fin_cases i
    · show (U : ℂ) * (a : ℂ) - 2 * (t : ℂ) * (b : ℂ) = (groundEnergy U t : ℂ) * (a : ℂ)
      exact_mod_cast h0
    · show -(2 * (t : ℂ) * (a : ℂ)) = (groundEnergy U t : ℂ) * (b : ℂ)
      exact_mod_cast h1
```

## The double-occupancy weight

This lemma is $2cw=c-U$, obtained by cancelling $c-U$ as above.

```lean
lemma two_splitting_mul_weight {U t : ℝ} (ht : 0 < t) {ψ : Fin 2 → ℂ}
    (h : IsEigenstate U t (groundEnergy U t) ψ) :
    2 * splitting U t * Complex.normSq (ψ 0) = splitting U t - U := by
  have hb := weight_balance h
  have hn : Complex.normSq (ψ 0) + Complex.normSq (ψ 1) = 1 := h.1
  have hs := splitting_sq U t
  have hd : splitting U t - U ≠ 0 := by
    have := (abs_lt.1 (abs_lt_splitting U ht)).2
    linarith
  rw [groundEnergy] at hb
  -- cancel the common factor c - U
  apply mul_left_cancel₀ hd
  linear_combination 4 * hb + Complex.normSq (ψ 0) * hs
    + (U - splitting U t) ^ 2 * hn
```

The main theorem has three parts: $E$ has a normalized eigenvector, no normalized state has lower mean energy, and every normalized eigenvector at $E$ has the stated weight and obeys the criterion on $U$.

```lean
/-- For `t > 0`, the lowest even-singlet energy is `(U - √(U² + 16 t²)) / 2`; each normalized
eigenvector at this energy has double-occupancy weight `(1 - U / √(U² + 16 t²)) / 2`, which exceeds
one half exactly when `U < 0`. -/
theorem attractive_dimer_ground_state (U : ℝ) {t : ℝ} (ht : 0 < t) :
    (∃ ψ, IsEigenstate U t (groundEnergy U t) ψ) ∧
    (∀ ψ, IsNormalized ψ → groundEnergy U t ≤ meanEnergy U t ψ) ∧
    ∀ ψ, IsEigenstate U t (groundEnergy U t) ψ →
      Complex.normSq (ψ 0) = (1 - U / splitting U t) / 2 ∧
      (1 / 2 < Complex.normSq (ψ 0) ↔ U < 0) := by
  refine ⟨exists_groundState U ht, fun ψ hψ => groundEnergy_le_meanEnergy U ht hψ, ?_⟩
  intro ψ h
  have hw := two_splitting_mul_weight ht h
  have hc : 0 < splitting U t := (abs_nonneg U).trans_lt (abs_lt_splitting U ht)
  refine ⟨?_, fun hp => ?_, fun hU => ?_⟩
  · have hdiv : U / splitting U t * splitting U t = U := div_mul_cancel₀ _ hc.ne'
    apply mul_left_cancel₀ hc.ne'
    linear_combination hw / 2 + hdiv / 2
  · nlinarith [mul_pos hc (sub_pos.2 hp)]
  · by_contra hp
    nlinarith [mul_nonneg hc.le (sub_nonneg.2 (not_lt.1 hp))]
```

The theorem covers the two-dimensional space of even singlets. In the full two-electron dimer, the odd doubly occupied singlet lies at $U$ and the triplet at $0$, both above $E$ because $c>|U|$; this comparison is not part of the Lean proof.

## Derivative, sign reversal and strong attraction

Differentiating $E$ at fixed $t$ gives $dE/dU=(1-U/c)/2=|\psi_0|^2$. For this two-site model, the double occupancy summed over both sites can therefore be read off from the energy as a function of $U$. The proof differentiates the closed form directly.

```lean
/-- The derivative of the lowest even-singlet energy with respect to `U` is the double-occupancy
weight of the ground state. -/
theorem hasDerivAt_groundEnergy {U t : ℝ} (ht : 0 < t) {ψ : Fin 2 → ℂ}
    (h : IsEigenstate U t (groundEnergy U t) ψ) :
    HasDerivAt (fun u => groundEnergy u t) (Complex.normSq (ψ 0)) U := by
  rw [((attractive_dimer_ground_state U ht).2.2 ψ h).1]
  have h1 : HasDerivAt (fun u : ℝ => u ^ 2 + 16 * t ^ 2) (2 * U) U := by
    simpa using (hasDerivAt_pow 2 U).add_const (16 * t ^ 2)
  have h2 := h1.sqrt (by positivity)
  show HasDerivAt (fun u : ℝ => (u - Real.sqrt (u ^ 2 + 16 * t ^ 2)) / 2) _ U
  refine (((hasDerivAt_id' U).fun_sub h2).div_const 2).congr_deriv ?_
  rw [splitting, mul_div_mul_left _ _ (two_ne_zero' ℝ)]
```

Since $c$ is even in $U$, the doubly occupied weight at $-U$ is $(1+U/c)/2=1-w$, the singly occupied weight at $U$. Lean adds the two instances of $2cw=c-U$ and uses normalization.

```lean
/-- Reversing the sign of `U` exchanges the weights: the doubly occupied weight of the
ground state at `-U` is the singly occupied weight of the ground state at `U`. -/
theorem weight_exchange {U t : ℝ} (ht : 0 < t) {ψ φ : Fin 2 → ℂ}
    (hψ : IsEigenstate U t (groundEnergy U t) ψ)
    (hφ : IsEigenstate (-U) t (groundEnergy (-U) t) φ) :
    Complex.normSq (φ 0) = Complex.normSq (ψ 1) := by
  have h1 := two_splitting_mul_weight ht hψ
  have h2 := two_splitting_mul_weight ht hφ
  have hn : Complex.normSq (ψ 0) + Complex.normSq (ψ 1) = 1 := hψ.1
  have he : splitting (-U) t = splitting U t := by simp [splitting]
  rw [he] at h2
  have hc : 0 < splitting U t := (abs_nonneg U).trans_lt (abs_lt_splitting U ht)
  apply mul_left_cancel₀ hc.ne'
  linear_combination h2 / 2 + h1 / 2 - splitting U t * hn
```

For $U<0$, the inequality $c>-U$ gives $E<U<0$, hence $E^2\ge U^2$. Therefore $U^2|\psi_1|^2\le E^2|\psi_1|^2=4t^2|\psi_0|^2\le4t^2$, and the singly occupied weight $|\psi_1|^2$ is at most $4t^2/U^2$. The main theorem already puts this weight below $1/2$ for $U<0$; the new bound improves on that value only when $|U|>2\sqrt2\,t$.

```lean
/-- For attractive `U`, the singly occupied weight of the ground state is at most
`4 t² / U²`. -/
theorem unpaired_weight_le {U t : ℝ} (hU : U < 0) (ht : 0 < t) {ψ : Fin 2 → ℂ}
    (h : IsEigenstate U t (groundEnergy U t) ψ) :
    Complex.normSq (ψ 1) ≤ 4 * t ^ 2 / U ^ 2 := by
  have hb := weight_balance h
  have hn : Complex.normSq (ψ 0) + Complex.normSq (ψ 1) = 1 := h.1
  have hq := Complex.normSq_nonneg (ψ 1)
  have hE : groundEnergy U t ≤ U := by
    have := (abs_lt.1 (abs_lt_splitting U ht)).1
    rw [groundEnergy]
    linarith
  -- the ground state lies below the pair energy U, so E² ≥ U²
  have hsq : U ^ 2 ≤ groundEnergy U t ^ 2 := by nlinarith
  have hp : Complex.normSq (ψ 0) ≤ 1 := by linarith
  rw [le_div_iff₀ (by nlinarith : 0 < U ^ 2)]
  have h1 := mul_le_mul_of_nonneg_right hsq hq
  have h2 := mul_le_mul_of_nonneg_left hp (by positivity : 0 ≤ 4 * t ^ 2)
  linarith

end

end AttractiveHubbardDimer
```

```lean
#print axioms AttractiveHubbardDimer.attractive_dimer_ground_state
#print axioms AttractiveHubbardDimer.hasDerivAt_groundEnergy
#print axioms AttractiveHubbardDimer.weight_exchange
#print axioms AttractiveHubbardDimer.unpaired_weight_le
```

```
'AttractiveHubbardDimer.attractive_dimer_ground_state' depends on axioms: [propext, Classical.choice, Quot.sound]
'AttractiveHubbardDimer.hasDerivAt_groundEnergy' depends on axioms: [propext, Classical.choice, Quot.sound]
'AttractiveHubbardDimer.weight_exchange' depends on axioms: [propext, Classical.choice, Quot.sound]
'AttractiveHubbardDimer.unpaired_weight_le' depends on axioms: [propext, Classical.choice, Quot.sound]
```
